import Mathlib

/-!
# Interband response of a crystal to light: two algebraic steps

Independent electrons in a crystal respond linearly and without collisions to a uniform light field ê·ef·cos(om·t), which couples Bloch states of equal wavevector and spin.

In the first theorem, z is the photon energy, taken as real, and dd is the energy difference E_a − E_b of two Bloch states a and b. Both are positive, and the denominators are nonzero.

In the second theorem, hb is the reduced Planck constant, om the angular frequency of the light, mass the electron mass, ch the elementary charge, ef the amplitude of the electric field and ep the vacuum permittivity. The golden-rule rate contains the coupling ch·ef/(2·mass·om) times a momentum matrix element. The mean dissipated power per volume is ½·om·ep·Im ε·ef², where ε is the relative dielectric function.
-/

open Real

namespace InterbandResponseOfACrystalTo

/-- The factor 1/(z²(z − dd)) of a pair of states splits into a term with the resonant denominator z − dd and two terms with only powers of z and dd in the denominator. -/
theorem transverse_response_partial_fractions (z dd : ℝ) (hz : 0 < z) (hdd : 0 < dd) (hne : z ^ 2 * (z - dd) ≠ 0)
    (hne1 : dd ^ 2 * (z - dd) ≠ 0) :
    1 / (z ^ 2 * (z - dd)) = 1 / (dd ^ 2 * (z - dd)) - 1 / (z ^ 2 * dd) - 1 / (z * dd ^ 2) := by
  grind

/-- The photon energy times the golden-rule prefactor 2π/hb and the squared coupling, divided by ½·om·ep·ef², equals π·ch²/(ep·mass²·om²). This is the prefactor of Im ε, without the crystal volume and the sum over transitions. -/
theorem interband_absorption_prefactor_from_golden_rule (hb om mass ch ef ep : ℝ) (hhb : 0 < hb) (hom : 0 < om) (hmass : 0 < mass) (hch : 0 < ch)
    (hef : 0 < ef) (hep : 0 < ep) :
    2 * (hb * om) * (2 * π / hb) * (ch * ef / (2 * mass * om)) ^ 2 / (om * ep * ef ^ 2) = π * ch ^ 2 / (ep * mass ^ 2 * om ^ 2) := by
  field_simp

end InterbandResponseOfACrystalTo
